import Mathlib

/-!
# Step coverage of SiO₂ deposited from TEOS in a cylindrical hole

Tetraethoxysilane (TEOS) and a reactive intermediate formed from it deposit SiO₂ in a cylindrical hole of diameter w and depth H. Molecules in the hole collide only with walls. The intermediate arrives from an isotropic gas and sticks at its first wall collision. TEOS reacts with probability p per collision, otherwise leaves in a cosine-law direction, and moves by Knudsen diffusion. Its uptake by the bottom is neglected. At depth z below the mouth, the TEOS density divided by that at the bottom is cosh(√(3p)·(H − z)/w).

The step coverage is the growth rate at the bottom centre divided by that on the flat top surface. The hole's depth-to-diameter ratio is g, and q is the intermediate's fraction of the flat growth. The ceiling of the step coverage is its value when the TEOS density is uniform down the hole.
-/

open Real

namespace StepCoverageOfSioDepositedFrom

/-- The cosh profile of the TEOS density has zero derivative with respect to depth at the bottom of the hole. -/
theorem teos_density_slope_zero_at_bottom (w H p : ℝ) (hw : 0 < w) (hH : 0 < H) (hp : 0 < p) :
    deriv (fun z ↦ cosh (√(3 * p) * (H - z) / w)) H = 0 := by
  have hder : HasDerivAt (fun z ↦ cosh (√(3 * p) * (H - z) / w)) _ H :=
    ((((hasDerivAt_id' _).const_sub H).const_mul (√(3 * p))).div_const w).cosh
  rw [hder.deriv]
  norm_num

/-- The ceiling of the step coverage, written as the intermediate's contribution q/(1 + 4g²) plus the TEOS contribution 1 − q, equals 1 minus 4g²q/(1 + 4g²). -/
theorem step_coverage_ceiling_eq_one_sub_loss (g q : ℝ) (hg : 0 < g) (hq : 0 < q) :
    q / (1 + 4 * g ^ 2) + 1 - q = 1 - 4 * g ^ 2 * q / (1 + 4 * g ^ 2) := by
  field_simp
  ring

end StepCoverageOfSioDepositedFrom
